import Mathlib

/-!
# Response of the indium fraction of InGaAs to a change in growth settings

InₓGa₁₋ₓAs grows from dilute trimethylindium and trimethylgallium. Both diffuse independently and are fully consumed at the surface, so x/(1−x) equals the ratio of the indium flux to the gallium flux.

In a laminar boundary layer with velocity s·y at height y, and with downstream transport by convection alone, w = y·(s/(9Dz))^(1/3) is the similarity variable. Here s is the constant shear rate, D the precursor's diffusivity and z the distance from the leading edge of the absorbing surface. The precursor density divided by its incoming value, f(w), obeys f″ + 3w²f′ = 0, and exp(−w³) is its slope f′ up to a constant factor.

The symbol xx is the indium fraction of the solid before a growth setting is changed, gg is the factor by which the change multiplies x/(1−x), and Ll = ln gg. The new fraction is gg·xx/(1 − xx + gg·xx).
-/

open Real

namespace ResponseOfTheIndiumFractionOf

/-- For w > 0, the derivative of exp(−w³) with respect to w is −3w²·exp(−w³). Thus exp(−w³), taken as the slope f′ of the density profile, satisfies f″ + 3w²f′ = 0. -/
theorem boundary_layer_slope_solves_similarity_equation (w : ℝ) (hw : 0 < w) :
    deriv (fun w ↦ exp (-w ^ 3)) w = (-3) * w ^ 2 * exp (-w ^ 3) := by
  have hder : HasDerivAt (fun w ↦ exp (-w ^ 3)) _ w :=
    ((hasDerivAt_id' _).fun_pow 3).fun_neg.exp
  rw [hder.deriv]
  ring

/-- For positive gg and xx and nonzero denominators, the new indium fraction gg·xx/(1 − xx + gg·xx) minus the initial fraction xx equals xx(1 − xx)(gg − 1)/(1 + xx(gg − 1)). -/
theorem indium_fraction_shift_from_flux_ratio_factor (gg xx : ℝ) (hgg : 0 < gg) (hxx : 0 < xx) (hne : 1 - xx + gg * xx ≠ 0)
    (hne1 : 1 + xx * (gg - 1) ≠ 0) :
    gg * xx / (1 - xx + gg * xx) - xx = xx * (1 - xx) * (gg - 1) / (1 + xx * (gg - 1)) := by
  field_simp
  ring

/-- For a positive initial indium fraction xx, the derivative of the new fraction with respect to Ll = ln gg, taken at Ll = 0 (no change), is xx(1 − xx). -/
theorem indium_fraction_sensitivity_to_log_flux_ratio (xx : ℝ) (hxx : 0 < xx) (hne : 1 - xx + exp 0 * xx ≠ 0) :
    deriv (fun Ll ↦ exp Ll * xx / (1 - xx + exp Ll * xx)) 0 = xx * (1 - xx) := by
  have hder : HasDerivAt (fun Ll ↦ exp Ll * xx / (1 - xx + exp Ll * xx)) _ 0 :=
    ((hasDerivAt_id' _).exp.mul_const xx).fun_div (((hasDerivAt_id' _).exp.mul_const xx).const_add (1 - xx)) (by positivity)
  rw [hder.deriv]
  simp
  ring

end ResponseOfTheIndiumFractionOf
